import Mathlib

/-!
# Long jumps of an adatom along a row of adsorption sites

An adatom moves classically along an infinite row of equivalent, equally spaced adsorption sites. Each jump goes left or right with equal probability. At every site it reaches during a jump, the adatom flies on in the same direction with probability p and stops with probability 1 − p, independently of all other decisions. A jump thus spans n sites with probability (1 − p)pⁿ⁻¹, where n = 1, 2, 3, …

The sum of n pⁿ over all n is p/(1 − p)². Its derivative with respect to p, multiplied by 1 − p, is the mean square of n.

For a density wave along the row, th is the wavenumber times the site spacing, that is, the phase difference between neighbouring sites. The average phase factor of a jump is the mean of cos(n·th), which equals (1 − p)(cos th − p)/(1 − 2p cos th + p²).
-/

open Real

namespace LongJumpsOfAnAdatomAlong

/-- The derivative of p/(1 − p)² with respect to the probability p of flying on is (1 + p)/(1 − p)³. -/
theorem deriv_jump_length_sum (p : ℝ) (hp : 0 < p) (hne : (1 - p) ^ 2 ≠ 0) (hne1 : (1 - p) ^ 3 ≠ 0) :
    deriv (fun p ↦ p / (1 - p) ^ 2) p = (1 + p) / (1 - p) ^ 3 := by
  have hder : HasDerivAt (fun p ↦ p / (1 - p) ^ 2) _ p :=
    (hasDerivAt_id' _).fun_div (((hasDerivAt_id' _).const_sub 1).fun_pow 2) hne
  rw [hder.deriv]
  grind

/-- One minus the average phase factor of a jump, taken in its closed form, equals (1 + p)(1 − cos th)/(1 − 2p cos th + p²). -/
theorem one_sub_average_phase_factor (p th : ℝ) (hp : 0 < p) (hne : 1 - 2 * p * cos th + p ^ 2 ≠ 0) :
    1 - (1 - p) * (cos th - p) / (1 - 2 * p * cos th + p ^ 2) = (1 + p) * (1 - cos th) / (1 - 2 * p * cos th + p ^ 2) := by
  grind

end LongJumpsOfAnAdatomAlong
